import Mathlib

/-!
# The dipole self-energy in the length form: completing the square and translating a charged fragment

Nonrelativistic charged particles couple to one spatially uniform field mode of angular frequency w and volume V, with coupling constant lam = 1/√(ε₀V) in SI units. In the length form, Qq is the mode's oscillator coordinate and Dd is the total dipole moment's component along the polarisation. The dipole self-energy lam²·Dd²/2 is given a weight ss, where ss = 1 keeps it in full. Besides the matter Hamiltonian and the mode's kinetic term, the Hamiltonian then contains the field potential energy

w²·Qq²/2 − w·lam·Qq·Dd + ss·lam²·Dd²/2,

the sum of oscillator potential, dipole coupling and weighted self-energy. Translating a set of particles of total charge Z by a distance a along the polarisation changes Dd to Dd + Z·a. The theorems are algebraic identities for this energy, with all symbols real numbers and lam, w, ss, Z and a positive.
-/

open Real

namespace TheDipoleSelfEnergyInThe

/-- The field potential energy equals the displaced oscillator potential (w·Qq − lam·Dd)²/2 minus (1 − ss) times the dipole self-energy lam²·Dd²/2. -/
theorem field_potential_eq_square_sub_missing_self_energy (lam w Qq Dd ss : ℝ) (hlam : 0 < lam) (hw : 0 < w) (hss : 0 < ss) :
    w ^ 2 * Qq ^ 2 / 2 - w * lam * Qq * Dd + ss * lam ^ 2 * Dd ^ 2 / 2 = (w * Qq - lam * Dd) ^ 2 / 2 - (1 - ss) * lam ^ 2 * Dd ^ 2 / 2 := by
  ring

/-- Shifting the dipole component Dd by Z·a and the mode coordinate Qq by lam·Z·a/w together changes the field potential energy by −(1 − ss)·lam²·(Z·a·Dd + Z²·a²/2). -/
theorem field_potential_change_under_joint_shift (lam Z w a Qq Dd ss : ℝ) (hlam : 0 < lam) (hZ : 0 < Z) (hw : 0 < w) (ha : 0 < a)
    (hss : 0 < ss) :
    w ^ 2 * (Qq + lam * Z * a / w) ^ 2 / 2 - w * lam * (Qq + lam * Z * a / w) * (Dd + Z * a) + ss * lam ^ 2 * (Dd + Z * a) ^ 2 / 2 - (w ^ 2 * Qq ^ 2 / 2 - w * lam * Qq * Dd + ss * lam ^ 2 * Dd ^ 2 / 2) = (-(1 - ss)) * lam ^ 2 * (Z * a * Dd + Z ^ 2 * a ^ 2 / 2) := by
  field_simp
  ring

end TheDipoleSelfEnergyInThe
